import Mathlib

/-!
# Hydrogen exponent of the diamond growth rate at a prescribed defect fraction

Diamond grows steadily at fixed substrate temperature from dilute methyl adsorbates on a lattice whose sites have zs neighbours. One carbon atom per site adds thickness ls. Hs is the atomic hydrogen density at the surface. An adsorbate desorbs at rate q or is incorporated at rate w = c5·Hs, with rate constant c5; lams = q + w is their sum. Two adjacent adsorbates form a defect at rate kp per pair, independent of Hs. The factor gs = 2·lams/(2·lams + kp) is the probability of an adjacent pair relative to random placement.

Xq is the prescribed small number of defects per deposited carbon atom. To lowest order in the freely adjustable methyl density, the largest admissible growth rate is

Gs = Xq·2·ls·(c5·Hs)²/(zs·kp) · (1 + kp/(2·(q + c5·Hs))).

This expression is taken as a premise. All quantities are positive.
-/

open Real

namespace HydrogenExponentOfTheDiamondGrowth

/-- The logarithmic derivative of the largest admissible growth rate with respect to the surface hydrogen density, (Hs/Gs)·dGs/dHs, equals 2 − (w/lams)·(1 − gs). Here w, lams and gs are written out in terms of Hs. -/
theorem max_growth_rate_hydrogen_exponent (q kp zs ls Hs c5 Xq Gs : ℝ) (hq : 0 < q) (hkp : 0 < kp) (hzs : 0 < zs) (hls : 0 < ls)
    (hHs : 0 < Hs) (hc5 : 0 < c5) (hXq : 0 < Xq)
    (eGs : Gs = Xq * 2 * ls * (c5 * Hs) ^ 2 / (zs * kp) * (1 + kp / (2 * (q + c5 * Hs)))) :
    Hs * deriv (fun Hs ↦ Xq * 2 * ls * (c5 * Hs) ^ 2 / (zs * kp) * (1 + kp / (2 * (q + c5 * Hs)))) Hs / Gs = 2 - c5 * Hs / (q + c5 * Hs) * (1 - 2 * (q + c5 * Hs) / (2 * (q + c5 * Hs) + kp)) := by
  subst eGs
  have hder : HasDerivAt (fun Hs ↦ Xq * 2 * ls * (c5 * Hs) ^ 2 / (zs * kp) * (1 + kp / (2 * (q + c5 * Hs)))) _ Hs :=
    (((((hasDerivAt_id' _).const_mul c5).fun_pow 2).const_mul (Xq * 2 * ls)).div_const (zs * kp)).fun_mul (((hasDerivAt_const _ kp).fun_div ((((hasDerivAt_id' _).const_mul c5).const_add q).const_mul 2) (by positivity)).const_add 1)
  rw [hder.deriv]
  field_simp
  ring

/-- The two expressions for the local hydrogen exponent, 2 + 2·w/(2·lams + kp) − w/lams and 2 − (w/lams)·(1 − gs), are equal. -/
theorem hydrogen_exponent_two_forms_agree (w q kp lams gs : ℝ) (hw : 0 < w) (hq : 0 < q) (hkp : 0 < kp) (elams : lams = q + w)
    (egs : gs = 2 * lams / (2 * lams + kp)) :
    2 + 2 * w / (2 * lams + kp) - w / lams = 2 - w / lams * (1 - gs) := by
  subst egs elams
  field_simp
  ring

end HydrogenExponentOfTheDiamondGrowth
